import Mathlib

/-!
# Purging trimethylaluminium from a well-mixed chamber

Trimethylaluminium (TMA) is purged from a well-mixed chamber of constant volume V, pumped at constant speed S. The gas is ideal and at constant temperature, the purge gas brings no TMA, and TMA leaves through the outlet alone. Here t is the time since the TMA valve closed, tau = V/S is the residence time, and pa is the TMA partial pressure at t = 0.

If no TMA enters the gas, the molecule balance for its partial pressure p is dp/dt = −p/tau. If the walls release TMA at a constant rate q (pressure times volume per time), it is dp/dt = −(p − pf)/tau, where pf = q/S is the pressure floor. For this case pw denotes pf + (pa − pf)·exp(−t/tau), the TMA partial pressure at time t. Derivatives are with respect to t, log is the natural logarithm, and t, tau, pa and pf are positive.
-/

open Real

namespace PurgingTrimethylaluminiumFromAWellMixed

/-- The partial pressure pa·exp(−t/tau) satisfies the balance without wall release: its time derivative is minus the pressure divided by the residence time tau. -/
theorem exponential_decay_satisfies_purge_balance (t tau pa : ℝ) (ht : 0 < t) (htau : 0 < tau) (hpa : 0 < pa) :
    deriv (fun t ↦ pa * exp ((-t) / tau)) t = (-pa) * exp ((-t) / tau) / tau := by
  have hder : HasDerivAt (fun t ↦ pa * exp ((-t) / tau)) _ t :=
    ((hasDerivAt_id' _).fun_neg.div_const tau).exp.const_mul pa
  rw [hder.deriv]
  ring

/-- The partial pressure pw = pf + (pa − pf)·exp(−t/tau) satisfies the balance with constant wall release: its time derivative is −(pw − pf)/tau. -/
theorem pressure_with_floor_satisfies_wall_release_balance (t tau pa pf pw : ℝ) (ht : 0 < t) (htau : 0 < tau) (hpa : 0 < pa) (hpf : 0 < pf)
    (epw : pw = pf + (pa - pf) * exp ((-t) / tau)) :
    deriv (fun t ↦ pf + (pa - pf) * exp ((-t) / tau)) t = (-(pw - pf)) / tau := by
  subst epw
  have hder : HasDerivAt (fun t ↦ pf + (pa - pf) * exp ((-t) / tau)) _ t :=
    (((hasDerivAt_id' _).fun_neg.div_const tau).exp.const_mul (pa - pf)).const_add pf
  rw [hder.deriv]
  ring

/-- With constant wall release, the logarithm of the nonzero partial pressure pw has the slope −(1 − pf/pw)/tau against time. -/
theorem slope_of_log_pressure_with_wall_release (t tau pa pf pw : ℝ) (ht : 0 < t) (htau : 0 < tau) (hpa : 0 < pa) (hpf : 0 < pf)
    (hne : pw ≠ 0) (epw : pw = pf + (pa - pf) * exp ((-t) / tau)) :
    deriv (fun t ↦ log (pf + (pa - pf) * exp ((-t) / tau))) t = (-(1 - pf / pw)) / tau := by
  subst epw
  have hder : HasDerivAt (fun t ↦ log (pf + (pa - pf) * exp ((-t) / tau))) _ t :=
    ((((hasDerivAt_id' _).fun_neg.div_const tau).exp.const_mul (pa - pf)).const_add pf).log (by positivity)
  rw [hder.deriv]
  grind

end PurgingTrimethylaluminiumFromAWellMixed
